import Mathlib

/-!
# Thermoelectric quality factor of a multivalley semiconductor

Electrons in equivalent parabolic valleys of a semiconductor scatter elastically from longitudinal acoustic phonons within their own valley. The response is linear, and the lattice thermal conductivity κ_L does not depend on doping. The chemical potential μ and the electron energy ε are measured from the band edge; et is μ/(k_B T), and x = ε/(k_B T). With the Fermi function f₀, the symbols j0, j1 and j2 are the integrals of x(−df₀/dx), x²(−df₀/dx) and x³(−df₀/dx) over x from 0 to ∞. The conductivity is σ = σ₀·j0, the Seebeck coefficient is S = −(k_B/e)s, and the electronic thermal conductivity is κ_e = (k_B/e)²σ₀T·lam. The quality factor bb is (k_B/e)²σ₀T/κ_L, and the figure of merit is zT = S²σT/(κ_L + κ_e) = bb·s²·j0/(1 + bb·lam).
-/

open Real

namespace ThermoelectricQualityFactorOfAMultivalley

/-- In the expression for the reduced electronic thermal conductivity, the terms containing the reduced chemical potential cancel. What remains is j2 − j1²/j0. -/
theorem chemical_potential_cancels_in_reduced_electronic_thermal_conductivity (j0 j1 j2 et : ℝ) (hj0 : 0 < j0) (hj1 : 0 < j1) (hj2 : 0 < j2) (het : 0 < et) :
    j2 - 2 * et * j1 + et ^ 2 * j0 - (j1 - et * j0) ^ 2 / j0 = j2 - j1 ^ 2 / j0 := by
  field_simp
  ring

/-- The derivative of zT/s² with respect to the quality factor, at fixed j0 and lam, is j0/(1 + bb·lam)². -/
theorem deriv_figure_of_merit_div_s_sq_wrt_quality_factor (j0 bb lam : ℝ) (hj0 : 0 < j0) (hbb : 0 < bb) (hlam : 0 < lam) :
    deriv (fun bb ↦ bb * j0 / (1 + bb * lam)) bb = j0 / (1 + bb * lam) ^ 2 := by
  have hder : HasDerivAt (fun bb ↦ bb * j0 / (1 + bb * lam)) _ bb :=
    ((hasDerivAt_id' _).mul_const j0).fun_div (((hasDerivAt_id' _).mul_const lam).const_add 1) (by positivity)
  rw [hder.deriv]
  ring

end ThermoelectricQualityFactorOfAMultivalley
